import Mathlib

/-!
# Contaminant residue on a wafer after droplet extraction

A contaminant on a wafer of area A is collected by droplets of total volume V. At equilibrium, surface density equals K times solution concentration, with a constant length K > 0. Define x = V/(KA). The residue is the fraction of the initial atoms left on the wafer.

If each droplet arrives clean, keeps its volume, equilibrates with the whole area and is removed completely, n equal droplets leave the residue (1 + x/n)⁻ⁿ. The droplet number n is treated as continuous; log is the natural logarithm.

Alternatively, one droplet of volume V equilibrates once with each of two equal patches in turn. Each contact leaves on the patch the share p = 1/(1 + 2x) of the atoms in patch and droplet together, giving the total residue p(3 − p)/2.
-/

open Real

namespace ContaminantResidueOnAWaferAfter

/-- For x > 0, the residue 1/(1 + x + x²/4) left by two equal droplets equals 1/(1 + x/2)². -/
theorem two_equal_droplets_residue_as_inverse_square (x : ℝ) (hx : 0 < x) :
    1 / (1 + x + x ^ 2 / 4) = 1 / (1 + x / 2) ^ 2 := by
  ring

/-- At fixed x > 0 and for n > 0, the logarithm of the residue, −n log(1 + x/n), has the derivative (x/n)/(1 + x/n) − log(1 + x/n) with respect to the droplet number n. -/
theorem derivative_of_log_residue_in_droplet_number (x n : ℝ) (hx : 0 < x) (hn : 0 < n) :
    deriv (fun n ↦ (-n) * log (1 + x / n)) n = x / n / (1 + x / n) - log (1 + x / n) := by
  have hder : HasDerivAt (fun n ↦ (-n) * log (1 + x / n)) _ n :=
    (hasDerivAt_id' _).fun_neg.fun_mul ((((hasDerivAt_const _ x).fun_div (hasDerivAt_id' _) (by positivity)).const_add 1).log (by positivity))
  rw [hder.deriv]
  field_simp
  ring

/-- For x > 0 and p = 1/(1 + 2x), the residue p(3 − p)/2 left by one droplet visiting two equal patches in turn equals (1 + 3x)/(1 + 2x)². -/
theorem two_patch_residue_in_terms_of_reduced_volume (x p : ℝ) (hx : 0 < x) (ep : p = 1 / (1 + 2 * x)) :
    p * (3 - p) / 2 = (1 + 3 * x) / (1 + 2 * x) ^ 2 := by
  subst ep
  field_simp
  ring

end ContaminantResidueOnAWaferAfter
